import Mathlib

/-!
# Current density in a glass as protons replace sodium

A constant voltage V drives protons from the anode into a sodium glass of thickness L, where each replaces one sodium ion. A sharp front separates the proton glass (resistivity ρ₁) from the sodium glass (resistivity ρ₀). Both layers are ohmic, and the mobile ions have the uniform charge density q. The front starts at the anode at time t = 0. Until it reaches the cathode, the current density divided by its initial value V/(ρ₀L) is 1/√(1 + 2(p − 1)u). Here p = ρ₁/ρ₀ is the resistivity ratio and u = Vt/(qρ₀L²) is the reduced time. For p > 1, z = 2(p − 1)u is the time in units of qρ₀²L²/(2(ρ₁ − ρ₀)V), and the same ratio reads 1/√(1 + z).
-/

open Real

namespace CurrentDensityInAGlassAs

/-- The slope of the current density against time on logarithmic axes is −z/(2(1 + z)). -/
theorem log_slope_of_current_density_in_time (z : ℝ) (hz : 0 < z) :
    z * deriv (fun z ↦ log (1 / √(1 + z))) z = (-z) / (2 * (1 + z)) := by
  have hder : HasDerivAt (fun z ↦ log (1 / √(1 + z))) _ z :=
    ((hasDerivAt_const _ 1).fun_div (((hasDerivAt_id' _).const_add 1).sqrt (by positivity)) (by positivity)).log (by positivity)
  rw [hder.deriv]
  field_simp
  rw [Real.sq_sqrt (by positivity)]
  ring

/-- At equal resistivities, the derivative of the reduced current density with respect to the resistivity ratio p, at fixed reduced time u, is −u. -/
theorem deriv_current_density_at_equal_resistivities (u : ℝ) (hu : 0 < u) (hne : √(1 + 2 * (1 - 1) * u) ≠ 0) :
    deriv (fun p ↦ 1 / √(1 + 2 * (p - 1) * u)) 1 = -u := by
  have hder : HasDerivAt (fun p ↦ 1 / √(1 + 2 * (p - 1) * u)) _ 1 :=
    (hasDerivAt_const _ 1).fun_div ((((((hasDerivAt_id' _).sub_const 1).const_mul 2).mul_const u).const_add 1).sqrt (by positivity)) (by positivity)
  rw [hder.deriv]
  norm_num

end CurrentDensityInAGlassAs
